import Mathlib

/-!
# Field matching at a thick absorber edge

A plane wave of unit amplitude travels along z past a purely absorbing material that fills x > 0, with vacuum at x < 0. In the paraxial model its envelope u obeys u_z = D u_xx − a θ(x) u with u = 1 at z = 0. Here θ is the unit step, D = i/(2k), k is the vacuum wavenumber, and a = kβ > 0, where β is the imaginary part of the refractive index.

The Laplace transform of u in z, with real variable p > 0, is

U = 1/p + Am·exp(x√(p/D)) for x < 0,
U = 1/(p + a) + Bm·exp(−x√((p + a)/D)) for x > 0.

Am and Bm are thus the coefficients of the boundary-layer terms on the vacuum and absorber sides. Their closed forms are premises of the theorems.
-/

open Real

namespace FieldMatchingAtAThickAbsorber

/-- With the given coefficients Am and Bm, the vacuum-side and absorber-side expressions for the transformed field have the same value at the edge x = 0. -/
theorem transformed_field_continuous_at_edge (a p Am Bm : ℝ) (ha : 0 < a) (hp : 0 < p)
    (eAm : Am = (-a) / (p * (p + a)) * √(p + a) / (√p + √(p + a)))
    (eBm : Bm = a / (p * (p + a)) * √p / (√p + √(p + a))) :
    1 / p + Am = 1 / (p + a) + Bm := by
  subst eBm eAm
  field_simp
  ring

/-- With the given coefficients Am and Bm, the lateral slopes of the transformed field on the two sides agree at the edge x = 0, written without their common factor 1/√D. -/
theorem transformed_slope_continuous_at_edge (a p Am Bm : ℝ) (ha : 0 < a) (hp : 0 < p)
    (eAm : Am = (-a) / (p * (p + a)) * √(p + a) / (√p + √(p + a)))
    (eBm : Bm = a / (p * (p + a)) * √p / (√p + √(p + a))) :
    Am * √p = (-Bm) * √(p + a) := by
  subst eBm eAm
  ring

end FieldMatchingAtAThickAbsorber
